import Mathlib

/-!
# Structure factor of a diblock melt with independent, exponentially distributed block lengths

An incompressible, homogeneous melt of Gaussian AB diblock copolymers with equal segment volumes is treated in the random phase approximation. Block lengths are independent and exponentially distributed with mean m segments; b is the statistical segment length. The interaction per segment is xφ(1−φ) in units of kT, with x the Flory–Huggins parameter χ and φ the A fraction. For wavenumber q, y = m q² b²/6.

Le = 1/(1+y) is the average of exp(−uy), where u is block length divided by m. The ideal-chain correlations per segment are taken as Saa = m(Le+y−1)/y² (AA, equally BB) and Sab = m(1−Le)²/(2y²) (AB). Define Ge = [2(Le+y−1) − (1−Le)²]/y². Sinv = 2/(Saa−Sab) − 2x is the inverse structure factor 1/S, where fluctuations cost ½Σ|φ_q|²/S(q) per segment. The forward value is S(0) = m/[4(1−xm/2)].
-/

open Real

namespace StructureFactorOfADiblockMelt

/-- For exponential blocks, the ideal-chain part 2/(Saa − Sab) of the inverse structure factor equals 4/(m Ge). -/
theorem ideal_inverse_structure_factor_eq (y m Le Ge Saa Sab : ℝ) (hy : 0 < y) (hm : 0 < m) (hne : Saa - Sab ≠ 0)
    (hne1 : m * Ge ≠ 0) (eLe : Le = 1 / (1 + y))
    (eGe : Ge = (2 * (Le + y - 1) - (1 - Le) ^ 2) / y ^ 2)
    (eSaa : Saa = m * (Le + y - 1) / y ^ 2) (eSab : Sab = m * (1 - Le) ^ 2 / (2 * y ^ 2)) :
    2 / (Saa - Sab) = 4 / (m * Ge) := by
  subst eSab eSaa eGe eLe
  field_simp
  ring

/-- For exponential blocks and y > 0, Ge = 1 − y²/(1+y)². -/
theorem shape_function_of_exponential_blocks (y Le Ge : ℝ) (hy : 0 < y) (eLe : Le = 1 / (1 + y))
    (eGe : Ge = (2 * (Le + y - 1) - (1 - Le) ^ 2) / y ^ 2) :
    Ge = 1 - y ^ 2 / (1 + y) ^ 2 := by
  subst eGe eLe
  field_simp
  ring

/-- For exponential blocks and y > 0, the inverse structure factor 4/(m Ge) − 2x equals (4/m)[1 − xm/2 + y²/(1+2y)]. -/
theorem inverse_structure_factor_of_exponential_blocks (y m x Le Ge Sinv : ℝ) (hy : 0 < y) (hm : 0 < m) (hne : m * Ge ≠ 0)
    (eLe : Le = 1 / (1 + y)) (eGe : Ge = (2 * (Le + y - 1) - (1 - Le) ^ 2) / y ^ 2)
    (eSinv : Sinv = 4 / (m * Ge) - 2 * x) :
    Sinv = 4 / m * (1 - x * m / 2 + y ^ 2 / (1 + 2 * y)) := by
  subst eSinv eGe eLe
  grind

/-- For y > 0, the wavenumber-dependent term y²/(1+2y) of (m/4) Sinv has derivative 2y(1+y)/(1+2y)² with respect to y. -/
theorem deriv_of_wavenumber_dependent_term (y : ℝ) (hy : 0 < y) :
    deriv (fun y ↦ y ^ 2 / (1 + 2 * y)) y = 2 * y * (1 + y) / (1 + 2 * y) ^ 2 := by
  have hder : HasDerivAt (fun y ↦ y ^ 2 / (1 + 2 * y)) _ y :=
    ((hasDerivAt_id' _).fun_pow 2).fun_div (((hasDerivAt_id' _).const_mul 2).const_add 1) (by positivity)
  rw [hder.deriv]
  ring

/-- With y = m q² b²/6, the term 4y²/m of the inverse structure factor at small y equals m q⁴ b⁴/9. -/
theorem small_y_term_is_quartic_in_wavenumber (q b m : ℝ) (hq : 0 < q) (hb : 0 < b) (hm : 0 < m) :
    4 * (m * q ^ 2 * b ^ 2 / 6) ^ 2 / m = m * q ^ 4 * b ^ 4 / 9 := by
  field_simp
  ring

/-- For exponential blocks and y > 0, the inverse structure factor is exactly 2y/m + 3/m − 2x plus the remainder 1/[m(1+2y)]. -/
theorem inverse_structure_factor_eq_linear_plus_remainder (y m x Le Ge Sinv : ℝ) (hy : 0 < y) (hm : 0 < m) (hne : m * Ge ≠ 0)
    (eLe : Le = 1 / (1 + y)) (eGe : Ge = (2 * (Le + y - 1) - (1 - Le) ^ 2) / y ^ 2)
    (eSinv : Sinv = 4 / (m * Ge) - 2 * x) :
    Sinv = 2 * y / m + 3 / m - 2 * x + 1 / (m * (1 + 2 * y)) := by
  subst eSinv eGe eLe
  grind

/-- With y = m q² b²/6, the term 2y/m of the inverse structure factor at large y equals q² b²/3. -/
theorem large_y_term_is_quadratic_in_wavenumber (q b m : ℝ) (hq : 0 < q) (hb : 0 < b) (hm : 0 < m) :
    2 * (m * q ^ 2 * b ^ 2 / 6) / m = q ^ 2 * b ^ 2 / 3 := by
  field_simp
  ring

/-- The terms m q⁴ b⁴/9 and q² b²/3 are equal at the wavenumber q = √(3/m)/b. -/
theorem quartic_and_quadratic_terms_equal_at_crossover (b m : ℝ) (hb : 0 < b) (hm : 0 < m) :
    m * (√(3 / m) / b) ^ 4 * b ^ 4 / 9 - (√(3 / m) / b) ^ 2 * b ^ 2 / 3 = 0 := by
  grind

/-- The derivative of the forward structure factor S(0) = m/[4(1 − xm/2)] with respect to the interaction parameter x is (m/4)(m/2) at x = 0. -/
theorem deriv_forward_structure_factor_at_zero_interaction (m : ℝ) (hm : 0 < m) (hne : 4 * (1 - 0 * m / 2) ≠ 0) :
    deriv (fun x ↦ m / (4 * (1 - x * m / 2))) 0 = m / 4 * (m / 2) := by
  have hder : HasDerivAt (fun x ↦ m / (4 * (1 - x * m / 2))) _ 0 :=
    (hasDerivAt_const _ m).fun_div (((((hasDerivAt_id' _).mul_const m).div_const 2).const_sub 1).const_mul 4) (by positivity)
  rw [hder.deriv]
  ring

end StructureFactorOfADiblockMelt
